import Mathlib

/-!
# Franck–Condon band of displaced and distorted harmonic oscillators

A diatomic molecule in its vibrational ground state changes electronic state. The Born–Oppenheimer and Condon approximations are assumed, rotation is ignored, and both potential curves are parabolas with the same reduced mass M. The initial and final angular frequencies are w and wp, and r = wp/w. With equilibrium bond lengths Rₑ (initial) and Rₑ′ (final) and the final oscillator length l′ = √(ħ/(M·wp)), the displacement is g = (Rₑ − Rₑ′)/l′, and the bond length R enters as y = (R − Rₑ′)/l′.

The initial and final ground states are proportional to exp(−(y − g)²/(2r)) and exp(−y²/2). Weighted by Franck–Condon factors, the final vibrational quantum number has mean g²/2 + (r − 1)²/(4r), whose second part is the distortion term, and variance r·g²/2 + (r² − 1)²/(8r²). These expressions are taken as given; the theorems are algebraic identities with all variables positive.
-/

open Real

namespace FranckCondonBandOfDisplacedAnd

/-- For positive y, r and g, the negative of the exponent in the product of the two ground-state Gaussians equals (1 + r)/(2r) times the square of y − g/(1 + r), plus the constant g²/(2(1 + r)). -/
theorem ground_state_overlap_exponent_complete_square (y r g : ℝ) (hy : 0 < y) (hr : 0 < r) (hg : 0 < g) :
    y ^ 2 / 2 + (y - g) ^ 2 / (2 * r) = (1 + r) / (2 * r) * (y - g / (1 + r)) ^ 2 + g ^ 2 / (2 * (1 + r)) := by
  field_simp
  ring

/-- The distortion term of the mean quantum number, (w − wp)²/(4·w·wp), has the same value for the final frequency wp = r·w as for wp = w/r. -/
theorem distortion_term_invariant_under_inverse_frequency_ratio (r w : ℝ) (hr : 0 < r) (hw : 0 < w) :
    (w - r * w) ^ 2 / (4 * w * (r * w)) = (w - w / r) ^ 2 / (4 * w * (w / r)) := by
  field_simp
  ring

/-- The change of zero-point energy and the distortion term's contribution to the mean vibrational energy, both divided by ħ, add up to (wp² − w²)/(4w). -/
theorem zero_point_shift_plus_distortion_energy (w wp : ℝ) (hw : 0 < w) (hwp : 0 < wp) :
    (wp - w) / 2 + (wp - w) ^ 2 / (4 * w) = (wp ^ 2 - w ^ 2) / (4 * w) := by
  field_simp
  ring

/-- For positive r and g, the expression for the variance of the final vibrational quantum number minus that for its mean equals (r − 1)·g²/2 + (r − 1)²(r² + 1)/(8r²). -/
theorem quantum_number_variance_minus_mean (r g : ℝ) (hr : 0 < r) (hg : 0 < g) :
    r * g ^ 2 / 2 + (r ^ 2 - 1) ^ 2 / (8 * r ^ 2) - g ^ 2 / 2 - (r - 1) ^ 2 / (4 * r) = (r - 1) * g ^ 2 / 2 + (r - 1) ^ 2 * (r ^ 2 + 1) / (8 * r ^ 2) := by
  field_simp
  ring

end FranckCondonBandOfDisplacedAnd
